import Mathlib

/-!
# Point-defect relaxation under stress in a cubic (001) layer

A coherent (001) layer of a cubic crystal such as InGaAs contains dilute point defects. Axes 1 and 2 lie in the plane, axis 3 along the normal; tension is positive.

A defect has its unique axis along any of the three cube axes. Its relaxation tensor has the principal values u along that axis and w along each of the two others, both volumes. Each orientation contributes to the defect concentration a Boltzmann factor exp(σ:V/tau), with stress σ, relaxation tensor V and tau = kT. The normal stresses along axes 1 and 3 are s1 and s3.

Vr is the relaxation volume, the trace of the orientation-averaged relaxation tensor, which is isotropic. C11 and C12 are elastic constants, e1 is the in-plane strain from the stress-free state, and Ys is the biaxial modulus. The surface is free of normal stress, so the strain along axis 3 is −2·C12·e1/C11.
-/

open Real

namespace PointDefectRelaxationUnderStressIn

/-- At zero stress, kT times the derivative of the logarithm of the summed Boltzmann factors with respect to the normal stress along axis 1 is (u + 2w)/3. -/
theorem orientation_averaged_relaxation_along_axis_one (tau u w : ℝ) (htau : 0 < tau) :
    tau * deriv (fun s1 ↦ log (exp ((u * s1 + w * 0 + w * 0) / tau) + exp ((w * s1 + u * 0 + w * 0) / tau) + exp ((w * s1 + w * 0 + u * 0) / tau))) 0 = (u + 2 * w) / 3 := by
  have hder : HasDerivAt (fun s1 ↦ log (exp ((u * s1 + w * 0 + w * 0) / tau) + exp ((w * s1 + u * 0 + w * 0) / tau) + exp ((w * s1 + w * 0 + u * 0) / tau))) _ 0 :=
    (((((((hasDerivAt_id' _).const_mul u).add_const (w * 0)).add_const (w * 0)).div_const tau).exp.fun_add (((((hasDerivAt_id' _).const_mul w).add_const (u * 0)).add_const (w * 0)).div_const tau).exp).fun_add (((((hasDerivAt_id' _).const_mul w).add_const (w * 0)).add_const (u * 0)).div_const tau).exp).log (by positivity)
  rw [hder.deriv]
  field_simp
  ring

/-- At zero stress, kT times the derivative of the logarithm of the summed Boltzmann factors with respect to the normal stress along axis 3 is (u + 2w)/3. -/
theorem orientation_averaged_relaxation_along_axis_three (tau u w : ℝ) (htau : 0 < tau) :
    tau * deriv (fun s3 ↦ log (exp ((u * 0 + w * 0 + w * s3) / tau) + exp ((w * 0 + u * 0 + w * s3) / tau) + exp ((w * 0 + w * 0 + u * s3) / tau))) 0 = (u + 2 * w) / 3 := by
  have hder : HasDerivAt (fun s3 ↦ log (exp ((u * 0 + w * 0 + w * s3) / tau) + exp ((w * 0 + u * 0 + w * s3) / tau) + exp ((w * 0 + w * 0 + u * s3) / tau))) _ 0 :=
    ((((((hasDerivAt_id' _).const_mul w).const_add (u * 0 + w * 0)).div_const tau).exp.fun_add ((((hasDerivAt_id' _).const_mul w).const_add (w * 0 + u * 0)).div_const tau).exp).fun_add ((((hasDerivAt_id' _).const_mul u).const_add (w * 0 + w * 0)).div_const tau).exp).log (by positivity)
  rw [hder.deriv]
  field_simp
  ring

/-- For the biaxially strained layer with a free surface, the elastic dipole (C11 + 2·C12)·Vr/3 per axis, contracted with the strain, equals the averaged relaxation tensor contracted with the stress, 2·Ys·e1·Vr/3. -/
theorem dipole_strain_product_eq_relaxation_stress_product (C11 C12 Vr e1 Ys : ℝ) (hC11 : 0 < C11) (hC12 : 0 < C12)
    (eYs : Ys = C11 + C12 - 2 * C12 ^ 2 / C11) :
    (C11 + 2 * C12) * Vr / 3 * (2 * e1 - 2 * C12 * e1 / C11) = 2 * Ys * e1 * Vr / 3 := by
  subst eYs
  field_simp
  ring

end PointDefectRelaxationUnderStressIn
